import Mathlib

/-!
# Subthreshold swing of a monolayer transistor with traps on both faces

A monolayer transistor couples to its gate through Cgs = es/ts (oxide permittivity es, thickness ts) and to a grounded back electrode through Cbs, both capacitances per area. Its faces carry fast traps with constant densities Da, Db per energy and area; qs is the elementary charge, g the constant conduction-band density of states. Current is proportional to the electron density n = g·k·Ts·v, with Boltzmann constant k, temperature Ts and dimensionless density v.

Define bs = Cbs/Cgs, ds = qs²(Da+Db)/Cgs, ms = 1+bs+ds, cs = qs²g/Cgs and Tz = n/(gk), so v = Tz/Ts.

The swing S is the gate-voltage change per decade of current. Its scale is S₀ = (k·Ts/qs)·ln10; fv = S/S₀, and fT = qs·S/(k·ln10) is the swing in temperature units. The charge-balance result fv = ms·v/(1−exp(−v))+cs·v and its deep-subthreshold limit (v→0), 1+bs+ds, are taken as given.
-/

open Real

namespace SubthresholdSwingOfAMonolayerTransistor

/-- The reduced swing S/S₀ exceeds the degenerate-regime expression (ms + cs)·v by exactly ms·v·exp(−v)/(1 − exp(−v)). -/
theorem swing_excess_over_degenerate_asymptote (v ms cs fv : ℝ) (hv : 0 < v) (hms : 0 < ms) (hcs : 0 < cs) (hne : 1 - exp (-v) ≠ 0)
    (efv : fv = ms * v / (1 - exp (-v)) + cs * v) :
    fv - (ms + cs) * v = ms * v * exp (-v) / (1 - exp (-v)) := by
  subst efv
  field_simp
  ring

/-- Substituting v = Tz/Ts in the reduced swing and multiplying by the temperature Ts gives fT = ms·Tz/(1 − exp(−Tz/Ts)) + cs·Tz. -/
theorem swing_in_temperature_units_at_fixed_density (ms cs Ts Tz fT : ℝ) (hms : 0 < ms) (hcs : 0 < cs) (hTs : 0 < Ts) (hTz : 0 < Tz)
    (hne : 1 - exp ((-Tz) / Ts) ≠ 0) (hne1 : 1 - exp (-(Tz / Ts)) ≠ 0)
    (efT : fT = ms * Tz / (1 - exp ((-Tz) / Ts)) + cs * Tz) :
    Ts * (ms * (Tz / Ts) / (1 - exp (-(Tz / Ts))) + cs * (Tz / Ts)) = fT := by
  subst efT
  field_simp

/-- The swing in temperature units exceeds the plateau value (ms + cs)·Tz by exactly ms·Tz·exp(−Tz/Ts)/(1 − exp(−Tz/Ts)). -/
theorem swing_excess_over_low_temperature_plateau (ms cs Ts Tz fT : ℝ) (hms : 0 < ms) (hcs : 0 < cs) (hTs : 0 < Ts) (hTz : 0 < Tz)
    (hne : 1 - exp ((-Tz) / Ts) ≠ 0) (efT : fT = ms * Tz / (1 - exp ((-Tz) / Ts)) + cs * Tz) :
    fT - (ms + cs) * Tz = ms * Tz * exp ((-Tz) / Ts) / (1 - exp ((-Tz) / Ts)) := by
  subst efT
  grind

/-- The reduced deep-subthreshold swing 1 + bs + ds equals its trap-free value 1 + bs times 1 + D/D×. Here D = Da + Db is the total trap density and D× = (Cgs + Cbs)/qs² is the crossover density. -/
theorem deep_swing_relative_to_trap_free_value (Cgs Cbs Da Db qs bs ds : ℝ) (hCgs : 0 < Cgs) (hCbs : 0 < Cbs) (hDa : 0 < Da)
    (hDb : 0 < Db) (hqs : 0 < qs) (ebs : bs = Cbs / Cgs)
    (eds : ds = qs ^ 2 * (Da + Db) / Cgs) :
    (1 + bs) * (1 + (Da + Db) / ((Cgs + Cbs) / qs ^ 2)) = 1 + bs + ds := by
  subst eds ebs
  field_simp

/-- The reduced deep-subthreshold swing equals the trap term ds times 1 + D×/D, with D = Da + Db and D× = (Cgs + Cbs)/qs². -/
theorem deep_swing_relative_to_trap_dominated_asymptote (Cgs Cbs Da Db qs bs ds : ℝ) (hCgs : 0 < Cgs) (hCbs : 0 < Cbs) (hDa : 0 < Da)
    (hDb : 0 < Db) (hqs : 0 < qs) (ebs : bs = Cbs / Cgs)
    (eds : ds = qs ^ 2 * (Da + Db) / Cgs) :
    ds * (1 + (Cgs + Cbs) / qs ^ 2 / (Da + Db)) = 1 + bs + ds := by
  subst eds ebs
  field_simp
  ring

/-- The reduced deep-subthreshold swing equals its value without back capacitance, 1 + ds, times 1 + Cbs/C×. Here C× = Cgs + qs²(Da + Db) is the crossover capacitance. -/
theorem deep_swing_relative_to_zero_back_capacitance_value (Cgs Cbs Da Db qs bs ds : ℝ) (hCgs : 0 < Cgs) (hCbs : 0 < Cbs) (hDa : 0 < Da)
    (hDb : 0 < Db) (hqs : 0 < qs) (ebs : bs = Cbs / Cgs)
    (eds : ds = qs ^ 2 * (Da + Db) / Cgs) :
    (1 + ds) * (1 + Cbs / (Cgs + qs ^ 2 * (Da + Db))) = 1 + bs + ds := by
  subst eds ebs
  field_simp
  ring

/-- The reduced deep-subthreshold swing equals the back-electrode term bs times 1 + C×/Cbs, with C× = Cgs + qs²(Da + Db). -/
theorem deep_swing_relative_to_large_back_capacitance_asymptote (Cgs Cbs Da Db qs bs ds : ℝ) (hCgs : 0 < Cgs) (hCbs : 0 < Cbs) (hDa : 0 < Da)
    (hDb : 0 < Db) (hqs : 0 < qs) (ebs : bs = Cbs / Cgs)
    (eds : ds = qs ^ 2 * (Da + Db) / Cgs) :
    bs * (1 + (Cgs + qs ^ 2 * (Da + Db)) / Cbs) = 1 + bs + ds := by
  subst eds ebs
  field_simp
  ring

/-- With gate capacitance es/ts, the reduced deep-subthreshold swing equals 1 + ts/t×, where t× = es/(Cbs + qs²(Da + Db)) is the crossover thickness. -/
theorem deep_swing_linear_in_oxide_thickness (Cbs Da Db qs es ts : ℝ) (hCbs : 0 < Cbs) (hDa : 0 < Da) (hDb : 0 < Db) (hqs : 0 < qs)
    (hes : 0 < es) (hts : 0 < ts) :
    1 + ts / (es / (Cbs + qs ^ 2 * (Da + Db))) = 1 + Cbs / (es / ts) + qs ^ 2 * (Da + Db) / (es / ts) := by
  field_simp
  ring

/-- With gate capacitance es/ts, the reduced deep-subthreshold swing equals the sum of its back-electrode and trap terms times 1 + t×/ts, with t× = es/(Cbs + qs²(Da + Db)). -/
theorem deep_swing_relative_to_thick_oxide_asymptote (Cbs Da Db qs es ts : ℝ) (hCbs : 0 < Cbs) (hDa : 0 < Da) (hDb : 0 < Db) (hqs : 0 < qs)
    (hes : 0 < es) (hts : 0 < ts) :
    (Cbs / (es / ts) + qs ^ 2 * (Da + Db) / (es / ts)) * (1 + es / (Cbs + qs ^ 2 * (Da + Db)) / ts) = 1 + Cbs / (es / ts) + qs ^ 2 * (Da + Db) / (es / ts) := by
  field_simp
  ring

end SubthresholdSwingOfAMonolayerTransistor
